import Mathlib

/-!
# Elastic energy and biaxial moduli of coherent cubic films on (001) and (111)

A coherent, linearly elastic cubic film with unit normal n has a fixed equal-biaxial in-plane strain ep and a traction-free surface. Its strain tensor is ep(δᵢⱼ−nᵢnⱼ) + x·nᵢnⱼ + (nᵢbⱼ+bᵢnⱼ)/2, where x is the normal strain and b⊥n a shear vector; extension is positive. c11, c12, c44 are the elastic constants; e11, e22, e33, e12, e13, e23 are tensor (not engineering) strain components on the cubic axes, with trace trc.

An isotropic comparison solid has bulk modulus ks and shear modulus ms; xs is its relaxed normal strain, and its biaxial modulus (relaxed energy density divided by ep²) is Y = 18·ks·ms/(3·ks+4·ms). The (001) and (111) films relax to b = 0 and behave like this solid with ks = (c11+2·c12)/3 and ms = (c11−c12)/2 or c44, respectively. On (111), dd = x−ep and b = (b1, b2, −b1−b2) on the cubic axes.
-/

open Real

namespace ElasticEnergyAndBiaxialModuliOf

/-- For positive elastic constants and strain components, the cubic elastic energy density is the sum of a dilation term (c11+2·c12)/6·trc², a term (c11−c12)/2 times the sum of the squared diagonal components of the strain deviator, and the shear term 2·c44·(e12²+e13²+e23²). -/
theorem cubic_energy_splits_into_dilation_and_shear_terms (c11 c12 c44 e11 e22 e33 e12 e13 e23 trc : ℝ) (hc11 : 0 < c11) (hc12 : 0 < c12)
    (hc44 : 0 < c44) (he11 : 0 < e11) (he22 : 0 < e22) (he33 : 0 < e33) (he12 : 0 < e12)
    (he13 : 0 < e13) (he23 : 0 < e23) (etrc : trc = e11 + e22 + e33) :
    c11 / 2 * (e11 ^ 2 + e22 ^ 2 + e33 ^ 2) + c12 * (e11 * e22 + e22 * e33 + e11 * e33) + 2 * c44 * (e12 ^ 2 + e13 ^ 2 + e23 ^ 2) = (c11 + 2 * c12) / 6 * trc ^ 2 + (c11 - c12) / 2 * ((e11 - trc / 3) ^ 2 + (e22 - trc / 3) ^ 2 + (e33 - trc / 3) ^ 2) + 2 * c44 * (e12 ^ 2 + e13 ^ 2 + e23 ^ 2) := by
  subst etrc
  ring

/-- For positive ks, ms and ep, the derivative of the isotropic solid's energy density at b = 0 with respect to the normal strain x vanishes at xs = −ep·(6·ks−4·ms)/(3·ks+4·ms). -/
theorem isotropic_energy_stationary_at_relaxed_normal_strain (ks ms ep xs : ℝ) (hks : 0 < ks) (hms : 0 < ms) (hep : 0 < ep)
    (exs : xs = (-ep) * (6 * ks - 4 * ms) / (3 * ks + 4 * ms)) :
    deriv (fun x ↦ ks / 2 * (2 * ep + x) ^ 2 + 2 * ms / 3 * (ep - x) ^ 2) xs = 0 := by
  subst exs
  have hder : HasDerivAt (fun x ↦ ks / 2 * (2 * ep + x) ^ 2 + 2 * ms / 3 * (ep - x) ^ 2) _ ((-ep) * (6 * ks - 4 * ms) / (3 * ks + 4 * ms)) :=
    ((((hasDerivAt_id' _).const_add (2 * ep)).fun_pow 2).const_mul (ks / 2)).fun_add ((((hasDerivAt_id' _).const_sub ep).fun_pow 2).const_mul (2 * ms / 3))
  rw [hder.deriv]
  field_simp
  ring

/-- For positive ks, ms and ep, the isotropic solid's energy density at b = 0 and normal strain xs equals Y·ep², with Y = 18·ks·ms/(3·ks+4·ms). -/
theorem isotropic_energy_at_relaxed_normal_strain (ks ms ep xs : ℝ) (hks : 0 < ks) (hms : 0 < ms) (hep : 0 < ep)
    (exs : xs = (-ep) * (6 * ks - 4 * ms) / (3 * ks + 4 * ms)) :
    ks / 2 * (2 * ep + xs) ^ 2 + 2 * ms / 3 * (ep - xs) ^ 2 = 18 * ks * ms * ep ^ 2 / (3 * ks + 4 * ms) := by
  subst exs
  field_simp
  ring

/-- For positive c11 and c12, the modulus Y evaluated at the (001) values ks = (c11+2·c12)/3 and ms = (c11−c12)/2 equals (c11−c12)(c11+2·c12)/c11. -/
theorem biaxial_modulus_001_in_elastic_constants (c11 c12 : ℝ) (hc11 : 0 < c11) (hc12 : 0 < c12)
    (hne : 3 * ((c11 + 2 * c12) / 3) + 4 * ((c11 - c12) / 2) ≠ 0) :
    18 * ((c11 + 2 * c12) / 3) * ((c11 - c12) / 2) / (3 * ((c11 + 2 * c12) / 3) + 4 * ((c11 - c12) / 2)) = (c11 - c12) * (c11 + 2 * c12) / c11 := by
  ring

/-- On (111), twice the sum of the squares of the three off-diagonal strain components equals (2/3)·dd² + |b|²/6. -/
theorem off_diagonal_strain_squares_on_111 (b1 b2 dd : ℝ) :
    2 * ((dd / 3 + (b1 + b2) / (2 * √3)) ^ 2 + (dd / 3 - b2 / (2 * √3)) ^ 2 + (dd / 3 - b1 / (2 * √3)) ^ 2) = 2 * dd ^ 2 / 3 + (b1 ^ 2 + b2 ^ 2 + (b1 + b2) ^ 2) / 6 := by
  grind

/-- For positive elastic constants, the modulus Y evaluated at the (111) values ks = (c11+2·c12)/3 and ms = c44 equals 6·c44·(c11+2·c12)/(c11+2·c12+4·c44). -/
theorem biaxial_modulus_111_in_elastic_constants (c11 c12 c44 : ℝ) (hc11 : 0 < c11) (hc12 : 0 < c12) (hc44 : 0 < c44) :
    18 * ((c11 + 2 * c12) / 3) * c44 / (3 * ((c11 + 2 * c12) / 3) + 4 * c44) = 6 * c44 * (c11 + 2 * c12) / (c11 + 2 * c12 + 4 * c44) := by
  ring

end ElasticEnergyAndBiaxialModuliOf
